import Mathlib

/-!
# pH response of phosphorus content in electroless nickel with nickel diffusion

Hypophosphite oxidation (anodic) balances nickel and phosphorus deposition at the mixed potential. Nickel deposition is first order in surface nickel, supplied through a stagnant layer; phosphorus deposition is kinetically controlled. Partial currents are positive densities, and Tafel slopes are in volts per factor e.

y is the pH; Ey = E0 + slp·y is the potential, linear in pH. KP and KN are the rate prefactors of phosphorus and nickel, bP and bN their Tafel slopes. jN is the nickel current at bulk surface concentration, iL its diffusion limit, iN the actual current. mh is the phosphorus order in proton activity, qh the anodic order in hydroxide.

For equal cathodic slopes bq and anodic slope ba, th is iN/iL, fr phosphorus's share of the cathodic current, slope the mixed potential's pH derivative, and corr = −th·slope/bq.
-/

open Real

namespace PhResponseOfPhosphorusContentIn

/-- The nickel current jN·iL/(jN + iL) equals the kinetic current jN multiplied by 1 − iN/iL, the ratio of surface to bulk nickel concentration. -/
theorem nickel_current_eq_kinetic_current_times_surface_fraction (y slp E0 bN KN iL Ey jN iN : ℝ) (hbN : 0 < bN) (hKN : 0 < KN) (hiL : 0 < iL)
    (eEy : Ey = E0 + slp * y) (ejN : jN = KN * exp ((-Ey) / bN))
    (eiN : iN = jN * iL / (jN + iL)) :
    jN * (1 - iN / iL) = iN := by
  subst eiN ejN eEy
  field_simp
  ring

/-- For equal cathodic Tafel slopes, the stated expression for the pH slope of the mixed potential satisfies the logarithmically differentiated balance of anodic and cathodic currents. -/
theorem mixed_potential_slope_satisfies_differentiated_current_balance (mh qh bq ba th fr slope : ℝ) (hmh : 0 < mh) (hqh : 0 < qh) (hbq : 0 < bq) (hba : 0 < ba)
    (hth : 0 < th) (hfr : 0 < fr) (hne : 1 / ba + (1 - (1 - fr) * th) / bq ≠ 0)
    (eslope : slope = (-log 10) * (qh + fr * mh) / (1 / ba + (1 - (1 - fr) * th) / bq)) :
    qh * log 10 + slope / ba = (-(1 - fr)) * (1 - th) * slope / bq - fr * (mh * log 10 + slope / bq) := by
  subst eslope
  grind

/-- For equal cathodic Tafel slopes, the diffusion term corr in the pH response equals th·ln 10·(qh + fr·mh)/(1 + bq/ba − (1 − fr)·th). -/
theorem diffusion_correction_closed_form (mh qh bq ba th fr slope corr : ℝ) (hmh : 0 < mh) (hqh : 0 < qh) (hbq : 0 < bq)
    (hba : 0 < ba) (hth : 0 < th) (hfr : 0 < fr)
    (hne : 1 / ba + (1 - (1 - fr) * th) / bq ≠ 0) (hne1 : 1 + bq / ba - (1 - fr) * th ≠ 0)
    (eslope : slope = (-log 10) * (qh + fr * mh) / (1 / ba + (1 - (1 - fr) * th) / bq))
    (ecorr : corr = (-th) * slope / bq) :
    corr = th * log 10 * (qh + fr * mh) / (1 + bq / ba - (1 - fr) * th) := by
  subst ecorr eslope
  field_simp
  ring

/-- At fixed fr, the derivative of the diffusion correction with respect to th at th = 0 is ln 10·(qh + fr·mh)/(1 + bq/ba). -/
theorem deriv_diffusion_correction_at_zero_th (mh qh bq ba fr : ℝ) (hmh : 0 < mh) (hqh : 0 < qh) (hbq : 0 < bq) (hba : 0 < ba)
    (hfr : 0 < fr) (hne : 1 / ba + (1 - (1 - fr) * 0) / bq ≠ 0) :
    deriv (fun th ↦ (-th) * ((-log 10) * (qh + fr * mh) / (1 / ba + (1 - (1 - fr) * th) / bq)) / bq) 0 = log 10 * (qh + fr * mh) / (1 + bq / ba) := by
  have hder : HasDerivAt (fun th ↦ (-th) * ((-log 10) * (qh + fr * mh) / (1 / ba + (1 - (1 - fr) * th) / bq)) / bq) _ 0 :=
    ((hasDerivAt_id' _).fun_neg.fun_mul ((hasDerivAt_const _ ((-log 10) * (qh + fr * mh))).fun_div (((((hasDerivAt_id' _).const_mul (1 - fr)).const_sub 1).div_const bq).const_add (1 / ba)) (by positivity))).div_const bq
  rw [hder.deriv]
  grind

end PhResponseOfPhosphorusContentIn
